import Mathlib

/-!
# Emissivity of a quarter-wave film on an opaque substrate

A transparent film on an opaque substrate is viewed at normal incidence from vacuum. The faces are smooth and parallel, the film does not absorb and has the substrate's temperature, and the substrate absorbs so weakly per wavelength that its index counts as real at its surface. Here n is the refractive index of the film and s that of the substrate, both positive.

The bare substrate has the emissivity 4s/(1 + s)². With a film whose optical thickness is a quarter of the vacuum wavelength, the emissivity is 4n²s/(s + n²)². The emissivity ratio, quarter-wave film to bare substrate, is therefore n²(1 + s)²/(s + n²)², and its square root is n(1 + s)/(s + n²). Logarithms are natural.
-/

open Real

namespace EmissivityOfAQuarterWaveFilm

/-- The square root of the emissivity ratio, minus one, equals the product of the index differences n − 1 (film and vacuum) and s − n (substrate and film), divided by s + n². -/
theorem sqrt_emissivity_ratio_sub_one (n s : ℝ) (hn : 0 < n) (hs : 0 < s) :
    n * (1 + s) / (s + n ^ 2) - 1 = (n - 1) * (s - n) / (s + n ^ 2) := by
  field_simp
  ring

/-- The derivative of the logarithm of the quarter-wave emissivity with respect to the substrate index, at fixed film index, is (n² − s)/(s(s + n²)). -/
theorem deriv_log_quarter_wave_emissivity_substrate_index (n s : ℝ) (hn : 0 < n) (hs : 0 < s) :
    deriv (fun s ↦ log (4 * n ^ 2 * s / (s + n ^ 2) ^ 2)) s = (n ^ 2 - s) / (s * (s + n ^ 2)) := by
  have hder : HasDerivAt (fun s ↦ log (4 * n ^ 2 * s / (s + n ^ 2) ^ 2)) _ s :=
    (((hasDerivAt_id' _).const_mul (4 * n ^ 2)).fun_div (((hasDerivAt_id' _).add_const (n ^ 2)).fun_pow 2) (by positivity)).log (by positivity)
  rw [hder.deriv]
  field_simp
  ring

/-- The derivative of the logarithm of the emissivity ratio with respect to the substrate index, at fixed film index, is 2(n² − 1)/((1 + s)(s + n²)). -/
theorem deriv_log_emissivity_ratio_substrate_index (n s : ℝ) (hn : 0 < n) (hs : 0 < s) :
    deriv (fun s ↦ log (n ^ 2 * (1 + s) ^ 2 / (s + n ^ 2) ^ 2)) s = 2 * (n ^ 2 - 1) / ((1 + s) * (s + n ^ 2)) := by
  have hder : HasDerivAt (fun s ↦ log (n ^ 2 * (1 + s) ^ 2 / (s + n ^ 2) ^ 2)) _ s :=
    (((((hasDerivAt_id' _).const_add 1).fun_pow 2).const_mul (n ^ 2)).fun_div (((hasDerivAt_id' _).add_const (n ^ 2)).fun_pow 2) (by positivity)).log (by positivity)
  rw [hder.deriv]
  field_simp
  ring

end EmissivityOfAQuarterWaveFilm
